import Mathlib

/-!
# Optimum halogen binding in a two-step vapour etch

A solid is etched by two vapours at constant temperature and pressures. Its equivalent, independent sites are irreversibly halogenated with rate constant ra; halogenated sites are irreversibly removed with rate constant rb, exposing bare sites. The coverage (halogenated fraction) is th0 initially, tht at time t, and ths in the steady state.

Let y be the halogen binding energy relative to a reference surface with barriers G1 (halogenation) and G2 (removal). The barriers are assumed linear, G1 − sa·y and G2 + sb·y, with sa, sb > 0. As functions of y, the rate constants are written f1 (halogenation) and f2 (removal) and follow Arrhenius laws with constant prefactors P1, P2; fth is the corresponding steady coverage. Tt is the thermal energy k_B·T, and bt = 1/(k_B·T). Finally, w is a displacement of y from its optimum (fastest etch), in units of k_B·T.
-/

open Real

namespace OptimumHalogenBindingInATwo

/-- The coverage ths + (th0 − ths)·exp(−(ra + rb)·t), with ths = ra/(ra + rb), satisfies the site balance for t > 0: its time derivative is the halogenation rate ra·(1 − tht) minus the removal rate rb·tht. -/
theorem coverage_relaxation_solves_site_balance (ra rb t th0 ths tht : ℝ) (hra : 0 < ra) (hrb : 0 < rb) (ht : 0 < t) (hth0 : 0 < th0)
    (eths : ths = ra / (ra + rb)) (etht : tht = ths + (th0 - ths) * exp ((-(ra + rb)) * t)) :
    deriv (fun t ↦ ra / (ra + rb) + (th0 - ra / (ra + rb)) * exp ((-(ra + rb)) * t)) t = ra * (1 - tht) - rb * tht := by
  subst etht eths
  have hder : HasDerivAt (fun t ↦ ra / (ra + rb) + (th0 - ra / (ra + rb)) * exp ((-(ra + rb)) * t)) _ t :=
    (((hasDerivAt_id' _).const_mul (-(ra + rb))).exp.const_mul (th0 - ra / (ra + rb))).const_add (ra / (ra + rb))
  rw [hder.deriv]
  field_simp
  ring

/-- At t = 0 the exponentially relaxing coverage equals th0. -/
theorem coverage_relaxation_starts_at_initial_coverage (ra rb th0 : ℝ) (hra : 0 < ra) (hrb : 0 < rb) (hth0 : 0 < th0) :
    ra / (ra + rb) + (th0 - ra / (ra + rb)) * exp ((-(ra + rb)) * 0) = th0 := by
  norm_num

/-- At the steady coverage ths = ra/(ra + rb), the removal rate per site equals the halogenation rate per site. -/
theorem steady_removal_rate_eq_halogenation_rate (ra rb ths : ℝ) (hra : 0 < ra) (hrb : 0 < rb) (eths : ths = ra / (ra + rb)) :
    rb * ths = ra * (1 - ths) := by
  subst eths
  field_simp
  ring

/-- The reciprocal of the steady etch rate per site, rb·ths, is the sum of the mean waiting times 1/ra and 1/rb of the two steps. -/
theorem inverse_etch_rate_eq_sum_of_waiting_times (ra rb ths : ℝ) (hra : 0 < ra) (hrb : 0 < rb) (eths : ths = ra / (ra + rb)) :
    1 / (rb * ths) = 1 / ra + 1 / rb := by
  subst eths
  field_simp
  ring

/-- The reciprocal of the steady etch rate per site, f1·f2/(f1 + f2), has the derivative bt·(sb/f2 − sa/f1) with respect to the binding energy y. -/
theorem deriv_inverse_etch_rate_wrt_binding_energy (sa sb bt P1 P2 G1 G2 y f1 f2 : ℝ) (hsa : 0 < sa) (hsb : 0 < sb) (hbt : 0 < bt)
    (hP1 : 0 < P1) (hP2 : 0 < P2) (hG1 : 0 < G1) (hG2 : 0 < G2)
    (ef1 : f1 = P1 * exp ((-bt) * (G1 - sa * y)))
    (ef2 : f2 = P2 * exp ((-bt) * (G2 + sb * y))) :
    deriv (fun y ↦ 1 / (P1 * exp ((-bt) * (G1 - sa * y)) * (P2 * exp ((-bt) * (G2 + sb * y))) / (P1 * exp ((-bt) * (G1 - sa * y)) + P2 * exp ((-bt) * (G2 + sb * y))))) y = bt * (sb / f2 - sa / f1) := by
  subst ef2 ef1
  have hder : HasDerivAt (fun y ↦ 1 / (P1 * exp ((-bt) * (G1 - sa * y)) * (P2 * exp ((-bt) * (G2 + sb * y))) / (P1 * exp ((-bt) * (G1 - sa * y)) + P2 * exp ((-bt) * (G2 + sb * y))))) _ y :=
    (hasDerivAt_const _ 1).fun_div (((((((hasDerivAt_id' _).const_mul sa).const_sub G1).const_mul (-bt)).exp.const_mul P1).fun_mul (((((hasDerivAt_id' _).const_mul sb).const_add G2).const_mul (-bt)).exp.const_mul P2)).fun_div ((((((hasDerivAt_id' _).const_mul sa).const_sub G1).const_mul (-bt)).exp.const_mul P1).fun_add (((((hasDerivAt_id' _).const_mul sb).const_add G2).const_mul (-bt)).exp.const_mul P2)) (by positivity)) (by positivity)
  rw [hder.deriv]
  field_simp
  ring

/-- At fixed rb, the logarithmic sensitivity of the steady etch rate ra·rb/(ra + rb) to the halogenation rate constant ra equals the bare fraction 1 − ths. -/
theorem etch_rate_sensitivity_to_halogenation_eq_bare_fraction (ra rb ths : ℝ) (hra : 0 < ra) (hrb : 0 < rb) (eths : ths = ra / (ra + rb)) :
    ra * deriv (fun ra ↦ log (ra * rb / (ra + rb))) ra = 1 - ths := by
  subst eths
  have hder : HasDerivAt (fun ra ↦ log (ra * rb / (ra + rb))) _ ra :=
    (((hasDerivAt_id' _).mul_const rb).fun_div ((hasDerivAt_id' _).add_const rb) (by positivity)).log (by positivity)
  rw [hder.deriv]
  field_simp

/-- At fixed ra, the logarithmic sensitivity of the steady etch rate ra·rb/(ra + rb) to the removal rate constant rb equals the steady coverage ths. -/
theorem etch_rate_sensitivity_to_removal_eq_coverage (ra rb ths : ℝ) (hra : 0 < ra) (hrb : 0 < rb) (eths : ths = ra / (ra + rb)) :
    rb * deriv (fun rb ↦ log (ra * rb / (ra + rb))) rb = ths := by
  subst eths
  have hder : HasDerivAt (fun rb ↦ log (ra * rb / (ra + rb))) _ rb :=
    (((hasDerivAt_id' _).const_mul ra).fun_div ((hasDerivAt_id' _).const_add ra) (by positivity)).log (by positivity)
  rw [hder.deriv]
  field_simp
  ring

/-- The logarithm of the steady etch rate per site has the derivative bt·(sa·(1 − fth) − sb·fth) with respect to the binding energy y. -/
theorem deriv_log_etch_rate_wrt_binding_energy (sa sb bt P1 P2 G1 G2 y f1 f2 fth : ℝ) (hsa : 0 < sa) (hsb : 0 < sb) (hbt : 0 < bt)
    (hP1 : 0 < P1) (hP2 : 0 < P2) (hG1 : 0 < G1) (hG2 : 0 < G2)
    (ef1 : f1 = P1 * exp ((-bt) * (G1 - sa * y)))
    (ef2 : f2 = P2 * exp ((-bt) * (G2 + sb * y))) (efth : fth = f1 / (f1 + f2)) :
    deriv (fun y ↦ log (P1 * exp ((-bt) * (G1 - sa * y)) * (P2 * exp ((-bt) * (G2 + sb * y))) / (P1 * exp ((-bt) * (G1 - sa * y)) + P2 * exp ((-bt) * (G2 + sb * y))))) y = bt * (sa * (1 - fth) - sb * fth) := by
  subst efth ef2 ef1
  have hder : HasDerivAt (fun y ↦ log (P1 * exp ((-bt) * (G1 - sa * y)) * (P2 * exp ((-bt) * (G2 + sb * y))) / (P1 * exp ((-bt) * (G1 - sa * y)) + P2 * exp ((-bt) * (G2 + sb * y))))) _ y :=
    (((((((hasDerivAt_id' _).const_mul sa).const_sub G1).const_mul (-bt)).exp.const_mul P1).fun_mul (((((hasDerivAt_id' _).const_mul sb).const_add G2).const_mul (-bt)).exp.const_mul P2)).fun_div ((((((hasDerivAt_id' _).const_mul sa).const_sub G1).const_mul (-bt)).exp.const_mul P1).fun_add (((((hasDerivAt_id' _).const_mul sb).const_add G2).const_mul (-bt)).exp.const_mul P2)) (by positivity)).log (by positivity)
  rw [hder.deriv]
  field_simp
  ring

/-- Let g(u) = (sb·exp(−sa·u) + sa·exp(sb·u))/(sa + sb), the expression for the peak etch rate divided by the rate at a binding energy u·k_B·T above the optimum. Its difference between weaker and stronger binding, g(−w) − g(w), equals 2·sa·sb·w/(sa + sb) times sinh(sa·w)/(sa·w) − sinh(sb·w)/(sb·w). -/
theorem peak_asymmetry_in_terms_of_sinh (sa sb w : ℝ) (hsa : 0 < sa) (hsb : 0 < sb) (hw : 0 < w) :
    sb / (sa + sb) * exp ((-sa) * (-w)) + sa / (sa + sb) * exp (sb * (-w)) - (sb / (sa + sb) * exp ((-sa) * w) + sa / (sa + sb) * exp (sb * w)) = 2 * sa * sb * w / (sa + sb) * (sinh (sa * w) / (sa * w) - sinh (sb * w) / (sb * w)) := by
  simp only [Real.sinh_eq, Real.cosh_eq, Real.tanh_eq_sinh_div_cosh]
  field_simp
  ring

/-- The expression for the optimum binding energy, (G1 − G2 + Tt·ln(sa·P2/(sb·P1)))/(sa + sb), has the derivative ln(sa·P2/(sb·P1))/(sa + sb) with respect to the thermal energy Tt = k_B·T. -/
theorem deriv_optimum_binding_wrt_thermal_energy (sa sb P1 P2 G1 G2 Tt : ℝ) (hsa : 0 < sa) (hsb : 0 < sb) (hP1 : 0 < P1) (hP2 : 0 < P2)
    (hG1 : 0 < G1) (hG2 : 0 < G2) (hTt : 0 < Tt) :
    deriv (fun Tt ↦ (G1 - G2 + log (sa * P2 / (sb * P1)) / (1 / Tt)) / (sa + sb)) Tt = log (sa * P2 / (sb * P1)) / (sa + sb) := by
  have hder : HasDerivAt (fun Tt ↦ (G1 - G2 + log (sa * P2 / (sb * P1)) / (1 / Tt)) / (sa + sb)) _ Tt :=
    (((hasDerivAt_const _ (log (sa * P2 / (sb * P1)))).fun_div ((hasDerivAt_const _ 1).fun_div (hasDerivAt_id' _) (by positivity)) (by positivity)).const_add (G1 - G2)).div_const (sa + sb)
  rw [hder.deriv]
  field_simp
  ring

end OptimumHalogenBindingInATwo
